import Mathlib

/-!
# Wavenumber in a capacitive plasma reactor when magnetic screening is negligible

Two circular electrodes, driven at angular frequency ω, enclose a uniform, cold, collisionless plasma of half-thickness d and plasma frequency ω_p. An electron-free sheath of thickness s separates it from each electrode, so the half-gap is l = s + d. The plasma's relative permittivity is −η, with η = ω_p²/ω² − 1. The voltage varies with radius r as J₀(kr), where k² = k₀²(1 + y/av) defines y, and k₀ = ω/c.

The variables are av = s/d and muv = (d/s)(ω/ω_p)². Thus (1 + av)/av = l/s, av·muv = ω²/ω_p², av·muv/(1 − av·muv) = 1/η and (1 + av)·muv = ω²/ω_s², where ω_s = ω_p√(s/l) is the series resonance frequency. For d much smaller than the skin depth and ω < ω_s, the dispersion relation gives y = 1/(1 − (1 + av)·muv), which is taken as a premise.
-/

open Real

namespace WavenumberInACapacitivePlasmaReactor

/-- With y = 1/(1 − (1 + av)·muv), the expression 1 + y/av for k²/k₀² equals (l/s)(1 − ω²/ω_p²)/(1 − ω²/ω_s²), provided ω ≠ ω_s. -/
theorem wavenumber_ratio_in_series_resonance_form (av muv : ℝ) (hav : 0 < av) (hmuv : 0 < muv) (hne : av * (1 - (1 + av) * muv) ≠ 0)
    (hne1 : 1 - (1 + av) * muv ≠ 0) :
    1 + 1 / (av * (1 - (1 + av) * muv)) = (1 + av) / av * (1 - av * muv) / (1 - (1 + av) * muv) := by
  field_simp
  ring

/-- The ratio l/(s − d/η), written as (1 + av)/(av − 1/η), equals (l/s)(1 − ω²/ω_p²)/(1 − ω²/ω_s²), provided the denominators are nonzero. -/
theorem half_gap_over_effective_sheath_in_series_resonance_form (av muv : ℝ) (hav : 0 < av) (hmuv : 0 < muv) (hne : av - av * muv / (1 - av * muv) ≠ 0)
    (hne1 : 1 - av * muv ≠ 0) (hne2 : 1 - (1 + av) * muv ≠ 0) :
    (1 + av) / (av - av * muv / (1 - av * muv)) = (1 + av) / av * (1 - av * muv) / (1 - (1 + av) * muv) := by
  grind

end WavenumberInACapacitivePlasmaReactor
